import Mathlib

/-!
# Noise of white-preserving colour matrices and of two filter arrays

A colour matrix turns three sensor channels, with independent noises of equal variance, into red, green and blue outputs. It preserves white, so the weights in each row sum to one: u, v and 1 − u − v. The sum of their squares is the noise factor, the output variance divided by the channel variance.

Two filter arrays view a neutral patch. Each cyan, magenta or yellow filter fully transmits two of the bands red, green and blue and a fraction t of the third. Each red, green or blue filter fully transmits one band and a fraction t of the other two. The matrix of each array separates the three bands completely. A fully transmitted band gives P electrons on average, with Poisson noise; readout adds independent noise of standard deviation r. V_CMY and V_RGB are the arrays' output variances divided by the squared output means.
-/

open Real

namespace NoiseOfWhitePreservingColourMatrices

/-- The noise factor of a row with weights u, v and 1 − u − v equals 1/3 plus the squared deviations of the three weights from 1/3. -/
theorem noise_factor_eq_third_add_sq_deviations (u v : ℝ) :
    u ^ 2 + v ^ 2 + (1 - u - v) ^ 2 = 1 / 3 + (u - 1 / 3) ^ 2 + (v - 1 / 3) ^ 2 + (2 / 3 - u - v) ^ 2 := by
  ring

/-- In (1 − t)²P²(V_CMY − V_RGB), the coefficient of r², a difference of one fraction for each array, equals −(1 − t)³(1 + t)/((2 + t)²(1 + 2t)²). -/
theorem cmy_sub_rgb_coefficient_of_r_sq (t : ℝ) (ht : 0 < t) :
    (3 + 2 * t + t ^ 2) / (2 + t) ^ 2 - (1 + 2 * t + 3 * t ^ 2) / (1 + 2 * t) ^ 2 = (-(1 - t) ^ 3) * (1 + t) / ((2 + t) ^ 2 * (1 + 2 * t) ^ 2) := by
  field_simp
  ring

end NoiseOfWhitePreservingColourMatrices
